import Mathlib

/-!
# Optimum interlayer in a metal–semiconductor contact: dependence on the release length

An insulating interlayer of thickness d between a metal and an n-type semiconductor lowers the Schottky barrier but adds a tunnelling barrier. The barrier height is taken as φ∞ + Δφ·exp(−d/L), where L is the release length, and the tunnelling probability as exp(−d/l), where l is the tunnelling length. The symbol a stands for Δφ/(kT), the releasable part of the barrier divided by the thermal energy. With thermionic supply and Boltzmann statistics, the contact resistivity is ρ = ρᵣ·exp(a·exp(−d/L) + d/l), where ρᵣ is the resistivity of a fully released barrier without tunnelling loss. For a·l/L > 1 it is least at the optimum thickness d = L·log(a·l/L), where log(ρ/ρᵣ) = (L/l)·(1 + log(a·l/L)). The derivatives are taken with respect to L, with a, l and ρᵣ fixed.
-/

open Real

namespace OptimumInterlayerInAMetalSemiconductor

/-- The derivative of the optimum thickness L·log(a·l/L) with respect to the release length L is log(a·l/L) − 1. -/
theorem deriv_optimum_thickness_wrt_release_length (L l a : ℝ) (hL : 0 < L) (hl : 0 < l) (ha : 0 < a) :
    deriv (fun L ↦ L * log (a * l / L)) L = log (a * l / L) - 1 := by
  have hder : HasDerivAt (fun L ↦ L * log (a * l / L)) _ L :=
    (hasDerivAt_id' _).fun_mul (((hasDerivAt_const _ (a * l)).fun_div (hasDerivAt_id' _) (by positivity)).log (by positivity))
  rw [hder.deriv]
  field_simp
  ring

/-- The derivative of the logarithm of the minimum resistivity, (L/l)·(1 + log(a·l/L)) in units of ρᵣ, with respect to the release length L is log(a·l/L)/l. -/
theorem deriv_log_min_resistivity_wrt_release_length (L l a : ℝ) (hL : 0 < L) (hl : 0 < l) (ha : 0 < a) :
    deriv (fun L ↦ L / l * (1 + log (a * l / L))) L = log (a * l / L) / l := by
  have hder : HasDerivAt (fun L ↦ L / l * (1 + log (a * l / L))) _ L :=
    ((hasDerivAt_id' _).div_const l).fun_mul ((((hasDerivAt_const _ (a * l)).fun_div (hasDerivAt_id' _) (by positivity)).log (by positivity)).const_add 1)
  rw [hder.deriv]
  field_simp
  ring

end OptimumInterlayerInAMetalSemiconductor
